import Mathlib

/-!
# Dissolution rate of an inhibited novolac film in a percolation model

A novolac film is divided into lattice cells, a fraction pz of them hydrophilic, each holding one hydroxyl. Its dissolution rate is taken as C(p − q)² above the percolation threshold q < pz, and zero otherwise; p is the fraction of hydrophilic, unblocked cells. There are y inhibitor molecules per hydroxyl, each blocking k hydroxyls. No hydroxyl is blocked twice, the inhibitor adds no cells, and C and q are unchanged, so p = pz(1 − ky). The relative rate is the rate divided by that without inhibitor; dissolution stops at y = s = (1 − q/pz)/k. With A the resin mass per hydroxyl, B the mass of an inhibitor molecule and u the inhibitor's weight fraction, y = uA/((1 − u)B), and dissolution stops at u = w* = sB/(A + sB). The expressions below represent the rate up to this arrest.
-/

open Real

namespace DissolutionRateOfAnInhibitedNovolac

/-- The relative rate (p − q)²/(pz − q)², with p = pz(1 − ky), equals (1 − y/s)², where s = (1 − q/pz)/k. -/
theorem relative_rate_in_molecules_per_hydroxyl (y pz q k : ℝ) (hy : 0 < y) (hpz : 0 < pz) (hq : 0 < q) (hk : 0 < k)
    (hne : (pz - q) ^ 2 ≠ 0) (hne1 : 1 - q / pz ≠ 0) :
    (pz * (1 - k * y) - q) ^ 2 / (pz - q) ^ 2 = (1 - y * k / (1 - q / pz)) ^ 2 := by
  grind

/-- With y = uA/((1 − u)B) inserted, the relative rate (1 − y/s)² equals ((1 − u/w*)/(1 − u))², where w* = sB/(A + sB). -/
theorem relative_rate_in_weight_fraction (s A B u : ℝ) (hs : 0 < s) (hA : 0 < A) (hB : 0 < B) (hu : 0 < u)
    (hne : (1 - u) * B * s ≠ 0) (hne1 : 1 - u ≠ 0) :
    (1 - u * A / ((1 - u) * B * s)) ^ 2 = ((1 - u * (A + s * B) / (s * B)) / (1 - u)) ^ 2 := by
  field_simp
  ring

/-- The derivative of the relative rate with respect to the inhibitor's weight fraction u is −2A/(Bs) at u = 0. -/
theorem initial_slope_of_relative_rate_in_weight_fraction (s A B : ℝ) (hs : 0 < s) (hA : 0 < A) (hB : 0 < B) (hne : (1 - 0) * B * s ≠ 0) :
    deriv (fun u ↦ (1 - u * A / ((1 - u) * B * s)) ^ 2) 0 = (-2) * A / (B * s) := by
  have hder : HasDerivAt (fun u ↦ (1 - u * A / ((1 - u) * B * s)) ^ 2) _ 0 :=
    ((((hasDerivAt_id' _).mul_const A).fun_div ((((hasDerivAt_id' _).const_sub 1).mul_const B).mul_const s) (by positivity)).const_sub 1).fun_pow 2
  rw [hder.deriv]
  grind

/-- The incorrect expression (1 − u/s)², which puts the weight fraction u in place of the number y of molecules per hydroxyl, has derivative −2/s with respect to u at u = 0. -/
theorem initial_slope_with_weight_fraction_mistaken_for_molecules_per_hydroxyl (s : ℝ) (hs : 0 < s) :
    deriv (fun u ↦ (1 - u / s) ^ 2) 0 = (-2) / s := by
  have hder : HasDerivAt (fun u ↦ (1 - u / s) ^ 2) _ 0 :=
    (((hasDerivAt_id' _).div_const s).const_sub 1).fun_pow 2
  rw [hder.deriv]
  ring

end DissolutionRateOfAnInhibitedNovolac
